import Mathlib

/-!
# Hydrogen atoms removing chlorine from a Ti film: open fraction and recombination losses

Hydrogen atoms strike a chlorine-terminated Ti film uniformly. A site is open until an atom removes its Cl as HCl, which does not return. At open fraction θ, a striking atom converts a site with probability sp·θ, recombines with probability rp, or returns to the gas; sp and rp are constant. Ns is the initial areal density of open sites, Fx the constant flux of hits, tt the time. The rate equation Ns·dθ/dtt = −sp·Fx·θ, with θ = 1 initially, gives (rp/sp)·ln(1/ep) recombined atoms per initial site when the open fraction reaches ep; 1 − ep is the converted fraction.

In a discrete patch of Mx sites with kx open, each independent hit converts with probability p = sp·kx/Mx. The number of atoms recombining before the next conversion is geometrically distributed, with variance rp·(rp + p)/p².
-/

open Real

namespace HydrogenAtomsRemovingChlorineFromA

/-- The open fraction θ = exp(−sp·Fx·tt/Ns) has time derivative −(sp·Fx/Ns)·θ, so it satisfies the rate equation for open sites. -/
theorem exponential_open_fraction_satisfies_rate_equation (sp Ns Fx tt : ℝ) (hsp : 0 < sp) (hNs : 0 < Ns) (hFx : 0 < Fx) (htt : 0 < tt) :
    deriv (fun tt ↦ exp ((-sp) * Fx * tt / Ns)) tt = (-sp) * Fx / Ns * exp ((-sp) * Fx * tt / Ns) := by
  have hder : HasDerivAt (fun tt ↦ exp ((-sp) * Fx * tt / Ns)) _ tt :=
    (((hasDerivAt_id' _).const_mul ((-sp) * Fx)).div_const Ns).exp
  rw [hder.deriv]
  ring

/-- For the stage with kx open sites, the variance expression rp·(rp + p)/p² with p = sp·kx/Mx, divided by Mx², equals (rp/sp)²/kx² + rp/(sp·Mx·kx). -/
theorem stage_variance_splits_into_two_terms (sp rp Mx kx : ℝ) (hsp : 0 < sp) (hrp : 0 < rp) (hMx : 0 < Mx) (hkx : 0 < kx) :
    rp * (rp + sp * kx / Mx) / (sp * kx / Mx) ^ 2 / Mx ^ 2 = (rp / sp) ^ 2 / kx ^ 2 + rp / (sp * Mx * kx) := by
  field_simp

/-- The derivative of the recombination loss (rp/sp)·ln(1/ep) divided by the derivative of the converted fraction 1 − ep, both with respect to ep, equals rp/(sp·ep). This is the marginal number of recombined atoms per converted site at open fraction ep. -/
theorem marginal_recombination_loss_per_conversion (ep sp rp : ℝ) (hep : 0 < ep) (hsp : 0 < sp) (hrp : 0 < rp)
    (hne : deriv (fun ep ↦ 1 - ep) ep ≠ 0) :
    deriv (fun ep ↦ rp / sp * log (1 / ep)) ep / deriv (fun ep ↦ 1 - ep) ep = rp / (sp * ep) := by
  have hder1 : HasDerivAt (fun ep ↦ rp / sp * log (1 / ep)) _ ep :=
    (((hasDerivAt_const _ 1).fun_div (hasDerivAt_id' _) (by positivity)).log (by positivity)).const_mul (rp / sp)
  have hder2 : HasDerivAt (fun ep ↦ 1 - ep) _ ep :=
    (hasDerivAt_id' _).const_sub 1
  rw [hder1.deriv, hder2.deriv]
  field_simp
  ring

end HydrogenAtomsRemovingChlorineFromA
